import Mathlib

/-!
# Run-to-run EWMA control of a drifting etch rate

An etch rate equals intercept + bS·power + noise, where bS is the process gain. Wall deposit shifts the intercept by dS per run; aS is the current run's intercept, deposit included. The noise is white, with standard deviation sS and values en, en1 in the current and next run. A controller with target rate TS and stored gain b0S sets the power to (TS−ahS)/b0S, where ahS is its intercept estimate before the current run. Its next estimate is the exponentially weighted moving average (EWMA) LS·(rate−b0S·power) + (1−LS)·ahS, with weight LS. The error is rate minus target, and k = LS·bS/b0S is the loop gain. For 0<k<2, the steady state has mean error (offset) dS/k and mean-square error 2sS²/(2−k) + dS²/k². The optimal loop gain q satisfies q³/(2−q)² = dS²/sS². The theorems are algebra and calculus steps of this analysis.
-/

open Real

namespace RunToRunEwmaControlOf

/-- After one EWMA update, the next run's error equals (1 − LS·bS/b0S) times the current error, plus dS + en1 − en. This is stated for positive drift, gains, weight, target, intercept and estimate. -/
theorem error_recursion (dS bS b0S LS TS aS ahS en en1 : ℝ) (hdS : 0 < dS) (hbS : 0 < bS) (hb0S : 0 < b0S)
    (hLS : 0 < LS) (hTS : 0 < TS) (haS : 0 < aS) (hahS : 0 < ahS) :
    aS + dS + bS * (TS - (LS * (aS + (bS - b0S) * (TS - ahS) / b0S + en) + (1 - LS) * ahS)) / b0S + en1 - TS = (1 - LS * bS / b0S) * (aS + bS * (TS - ahS) / b0S + en - TS) + dS + en1 - en := by
  field_simp
  ring

/-- The value v = k·sS²/(2 − k) solves (1 − k)²·v + k²·sS² = v, the steady-state equation for the variance of the error without the current run's noise. -/
theorem steady_variance_solves_balance_equation (k sS : ℝ) (hk : 0 < k) (hsS : 0 < sS) (hne : 2 - k ≠ 0) :
    (1 - k) ^ 2 * k * sS ^ 2 / (2 - k) + k ^ 2 * sS ^ 2 = k * sS ^ 2 / (2 - k) := by
  field_simp
  ring

/-- Adding the current run's noise variance sS² to v = k·sS²/(2 − k) gives 2sS²/(2 − k), the steady variance of the measured rate. -/
theorem steady_variance_of_measured_rate (k sS : ℝ) (hk : 0 < k) (hsS : 0 < sS) (hne : 2 - k ≠ 0) :
    k * sS ^ 2 / (2 - k) + sS ^ 2 = 2 * sS ^ 2 / (2 - k) := by
  field_simp
  ring

/-- The function k³/(2 − k)², which equals dS²/sS² at the optimal loop gain, has derivative k²(6 − k)/(2 − k)³ with respect to k, for positive k ≠ 2. -/
theorem derivative_of_optimality_function (k : ℝ) (hk : 0 < k) (hne : (2 - k) ^ 2 ≠ 0) (hne1 : (2 - k) ^ 3 ≠ 0) :
    deriv (fun k ↦ k ^ 3 / (2 - k) ^ 2) k = k ^ 2 * (6 - k) / (2 - k) ^ 3 := by
  have hder : HasDerivAt (fun k ↦ k ^ 3 / (2 - k) ^ 2) _ k :=
    ((hasDerivAt_id' _).fun_pow 3).fun_div (((hasDerivAt_id' _).const_sub 2).fun_pow 2) hne
  rw [hder.deriv]
  grind

/-- With dS²/sS² replaced by q³/(2 − q)², the steady mean-square error at loop gain q, in units of sS², equals (4 − q)/(2 − q)². -/
theorem mean_square_error_at_optimal_loop_gain (q : ℝ) (hq : 0 < q) (hne : 2 - q ≠ 0) (hne1 : (2 - q) ^ 2 ≠ 0) :
    2 / (2 - q) + q ^ 3 / (2 - q) ^ 2 / q ^ 2 = (4 - q) / (2 - q) ^ 2 := by
  field_simp
  ring

/-- The expression 2(2 − k)/(6 − k) has derivative −8/(6 − k)² with respect to k, for positive k ≠ 6. Here k stands for the optimal loop gain, and the expression is its logarithmic sensitivity to the ratio |dS|/sS. -/
theorem derivative_of_sensitivity_exponent (k : ℝ) (hk : 0 < k) (hne : 6 - k ≠ 0) (hne1 : (6 - k) ^ 2 ≠ 0) :
    deriv (fun k ↦ 2 * (2 - k) / (6 - k)) k = (-8) / (6 - k) ^ 2 := by
  have hder : HasDerivAt (fun k ↦ 2 * (2 - k) / (6 - k)) _ k :=
    (((hasDerivAt_id' _).const_sub 2).const_mul 2).fun_div ((hasDerivAt_id' _).const_sub 6) hne
  rw [hder.deriv]
  ring

/-- When every second run is measured, the offsets of measured and skipped runs are 2/k and 2/k − 1 in units of dS. The average of their squares is 4/k² − 2/k + 1/2. -/
theorem mean_squared_offset_measuring_every_second_run (k : ℝ) (hk : 0 < k) :
    ((2 / k) ^ 2 + (2 / k - 1) ^ 2) / 2 = 4 / k ^ 2 - 2 / k + 1 / 2 := by
  ring

/-- With every run measured and v = k·sS²/(2 − k), the steady covariance of successive errors, (1 − k)·v − k·sS², equals −k·sS²/(2 − k). -/
theorem steady_covariance_of_successive_errors (k sS : ℝ) (hk : 0 < k) (hsS : 0 < sS) (hne : 2 - k ≠ 0) :
    (1 - k) * k * sS ^ 2 / (2 - k) - k * sS ^ 2 = (-k) * sS ^ 2 / (2 - k) := by
  field_simp
  ring

end RunToRunEwmaControlOf
